import Mathlib

/-!
# Algebraic steps toward Breit's g factor for a Dirac electron bound to a point nucleus

An electron of mass m obeys the Dirac equation in the Coulomb field of a fixed point charge Ze. Its g factor describes the energy shift linear in a weak uniform magnetic field, without an anomalous moment.

Here k is the Dirac quantum number κ, with j(j+1) = k² − 1/4 and l(l+1) = k(k+1). The theorems assume k > 0, the case j = l − 1/2. The symbol w is the energy, rest energy included, in units of mc², so 1 − w is the binding energy in these units. Further, a = Zα, with α the fine-structure constant, and x = mcr/ħ is the radius in reduced Compton wavelengths. The values at x of the upper and lower radial functions P and Q (r times the radial amplitudes) are pv and qv; the real numbers dP and dQ stand for dP/dx and dQ/dx.
-/

open Real

namespace AlgebraicStepsTowardBreitSG

/-- If the two radial Dirac equations for the Coulomb potential hold at a radius x, with x, k, w, a, pv and qv all positive, then P·dP/dx + Q·dQ/dx + κ(P² − Q²)/x = 2PQ there. -/
theorem radial_dirac_equations_give_local_identity (x k w pv qv a dP dQ : ℝ) (hx : 0 < x) (hk : 0 < k) (hw : 0 < w) (hpv : 0 < pv)
    (hqv : 0 < qv) (ha : 0 < a) (edP : dP = (-k) * pv / x + (w + a / x + 1) * qv)
    (edQ : dQ = k * qv / x - (w + a / x - 1) * pv) :
    pv * dP + qv * dQ + k * (pv ^ 2 - qv ^ 2) / x = 2 * pv * qv := by
  subst edQ edP
  ring

/-- For κ > 0 with κ² ≠ 1/4, the spin-1/2 Landé factor 1 + (j(j+1) + 3/4 − l(l+1))/(2j(j+1)), written in terms of κ, equals 2κ/(2κ + 1). -/
theorem lande_factor_in_terms_of_kappa (k : ℝ) (hk : 0 < k) (hne : 2 * (k ^ 2 - 1 / 4) ≠ 0) :
    1 + (k ^ 2 - 1 / 4 + 3 / 4 - k * (k + 1)) / (2 * (k ^ 2 - 1 / 4)) = 2 * k / (2 * k + 1) := by
  grind

/-- For κ > 0 with κ² ≠ 1/4 and w > 0, Breit's expression κ(κw − 1/2)/(j(j+1)) equals the Landé value 2κ/(2κ + 1) minus κ²/(j(j+1)) times the binding energy 1 − w in units of mc². -/
theorem breit_expression_eq_lande_minus_binding_term (k w : ℝ) (hk : 0 < k) (hw : 0 < w) (hne : k ^ 2 - 1 / 4 ≠ 0) :
    k / (k ^ 2 - 1 / 4) * (k * w - 1 / 2) = 2 * k / (2 * k + 1) - k ^ 2 / (k ^ 2 - 1 / 4) * (1 - w) := by
  grind

end AlgebraicStepsTowardBreitSG
